import Mathlib

/-!
# Retarded dopant diffusion in silicon and the interstitial fraction

A dilute dopant in silicon diffuses through independent interstitial and vacancy channels, each proportional to its defect's concentration. si and sv are the interstitial and vacancy concentrations divided by their equilibrium values; ff is the interstitial fraction of equilibrium diffusion; rgen = ff·si + (1−ff)·sv is the diffusivity divided by its equilibrium value.

In the model, oxidation fixes si, while vacancies recombine (coefficient k), are generated in pairs with interstitials and exchange with a reservoir (time constant τ). The recombination strength is ka = k·C_I*·τ, with C_I* the equilibrium interstitial concentration; vmod and rmod are the steady-state sv and rgen.

When si is multiplied by y, da and db are the initial contributions ff·si and (1−ff)·sv. In the Arrhenius theorem, da is instead the activation energy difference (interstitial minus vacancy channel) over Boltzmann's constant, ta the temperature, w the vacancy-to-interstitial prefactor ratio, and fT the interstitial fraction.
-/

open Real

namespace RetardedDopantDiffusionInSiliconAnd

/-- The diffusivity ratio minus the interstitial fraction is the sum of an excess-interstitial term ff·(si − 1) and the vacancy contribution (1 − ff)·sv. -/
theorem diffusivity_ratio_sub_interstitial_fraction (ff si sv rgen : ℝ) (hff : 0 < ff) (hsi : 0 < si) (hsv : 0 < sv)
    (ergen : rgen = ff * si + (1 - ff) * sv) :
    rgen - ff = ff * (si - 1) + (1 - ff) * sv := by
  subst ergen
  ring

/-- The diffusivity ratio divided by si differs from the interstitial fraction by the vacancy contribution divided by si. -/
theorem ratio_over_interstitial_saturation_sub_fraction (ff si sv rgen : ℝ) (hff : 0 < ff) (hsi : 0 < si) (hsv : 0 < sv)
    (ergen : rgen = ff * si + (1 - ff) * sv) :
    rgen / si - ff = (1 - ff) * sv / si := by
  subst ergen
  field_simp
  ring

/-- The interstitial fraction minus 1 − rgen/sv equals the interstitial contribution ff·si divided by sv. -/
theorem interstitial_fraction_sub_vacancy_injection_bound (ff si sv rgen : ℝ) (hff : 0 < ff) (hsi : 0 < si) (hsv : 0 < sv)
    (ergen : rgen = ff * si + (1 - ff) * sv) :
    ff - (1 - rgen / sv) = ff * si / sv := by
  subst ergen
  field_simp
  ring

/-- The vacancy saturation ratio (1 + ka)/(1 + ka·si) satisfies the steady-state balance of pair generation, recombination and exchange with the reservoir. -/
theorem vacancy_saturation_satisfies_steady_state_balance (si ka vmod : ℝ) (hsi : 0 < si) (hka : 0 < ka) (evmod : vmod = (1 + ka) / (1 + ka * si)) :
    ka * (1 - si * vmod) + 1 - vmod = 0 := by
  subst evmod
  field_simp
  ring

/-- In the steady-state model, the diffusivity ratio minus 1 is the product of the interstitial excess si − 1 and ff − (1 − ff)·ka/(1 + ka·si). -/
theorem model_diffusivity_ratio_sub_one_factorization (ff si ka vmod rmod : ℝ) (hff : 0 < ff) (hsi : 0 < si) (hka : 0 < ka)
    (evmod : vmod = (1 + ka) / (1 + ka * si)) (ermod : rmod = ff * si + (1 - ff) * vmod) :
    rmod - 1 = (si - 1) * (ff - (1 - ff) * ka / (1 + ka * si)) := by
  subst ermod evmod
  field_simp
  ring

/-- If the interstitial contribution da is multiplied by y and the vacancy contribution db is divided by y, their sum changes by (y − 1)·(da − db/y). -/
theorem ratio_change_under_reciprocal_scaling (y da db : ℝ) (hy : 0 < y) (hda : 0 < da) (hdb : 0 < db) :
    da * y + db / y - da - db = (y - 1) * (da - db / y) := by
  field_simp
  ring

/-- At fixed ff and ka, the derivative of the model's diffusivity ratio with respect to si is ff − (1 − ff)·ka·(1 + ka)/(1 + ka·si)². -/
theorem deriv_model_ratio_wrt_interstitial_saturation (ff si ka : ℝ) (hff : 0 < ff) (hsi : 0 < si) (hka : 0 < ka) :
    deriv (fun si ↦ ff * si + (1 - ff) * ((1 + ka) / (1 + ka * si))) si = ff - (1 - ff) * ka * (1 + ka) / (1 + ka * si) ^ 2 := by
  have hder : HasDerivAt (fun si ↦ ff * si + (1 - ff) * ((1 + ka) / (1 + ka * si))) _ si :=
    ((hasDerivAt_id' _).const_mul ff).fun_add (((hasDerivAt_const _ (1 + ka)).fun_div (((hasDerivAt_id' _).const_mul ka).const_add 1) (by positivity)).const_mul (1 - ff))
  rw [hder.deriv]
  ring

/-- The steady vacancy saturation ratio is a weighted mean of the reservoir value 1 and the recombination-equilibrium value 1/si, with weight 1/(1 + ka·si) on the reservoir value. -/
theorem steady_vacancy_saturation_as_weighted_mean (si ka vmod : ℝ) (hsi : 0 < si) (hka : 0 < ka) (evmod : vmod = (1 + ka) / (1 + ka * si)) :
    vmod = 1 / (1 + ka * si) + (1 - 1 / (1 + ka * si)) / si := by
  subst evmod
  field_simp
  ring

/-- At fixed ff and si, the derivative of the model's diffusivity ratio with respect to the recombination strength is −(1 − ff)·(si − 1)/(1 + ka·si)². -/
theorem deriv_model_ratio_wrt_recombination_strength (ff si ka : ℝ) (hff : 0 < ff) (hsi : 0 < si) (hka : 0 < ka) :
    deriv (fun ka ↦ ff * si + (1 - ff) * ((1 + ka) / (1 + ka * si))) ka = (-(1 - ff)) * (si - 1) / (1 + ka * si) ^ 2 := by
  have hder : HasDerivAt (fun ka ↦ ff * si + (1 - ff) * ((1 + ka) / (1 + ka * si))) _ ka :=
    ((((hasDerivAt_id' _).const_add 1).fun_div (((hasDerivAt_id' _).mul_const si).const_add 1) (by positivity)).const_mul (1 - ff)).const_add (ff * si)
  rw [hder.deriv]
  ring

/-- With an Arrhenius law for each channel, the interstitial fraction fT = 1/(1 + w·exp(da/ta)) has the temperature derivative fT·(1 − fT)·da/ta². -/
theorem deriv_arrhenius_fraction_wrt_temperature (w ta da fT : ℝ) (hw : 0 < w) (hta : 0 < ta) (hda : 0 < da)
    (efT : fT = 1 / (1 + w * exp (da / ta))) :
    deriv (fun ta ↦ 1 / (1 + w * exp (da / ta))) ta = fT * (1 - fT) * da / ta ^ 2 := by
  subst efT
  have hder : HasDerivAt (fun ta ↦ 1 / (1 + w * exp (da / ta))) _ ta :=
    (hasDerivAt_const _ 1).fun_div ((((hasDerivAt_const _ da).fun_div (hasDerivAt_id' _) (by positivity)).exp.const_mul w).const_add 1) (by positivity)
  rw [hder.deriv]
  field_simp
  ring

/-- At fixed saturation ratios, the derivative of the diffusivity ratio with respect to the interstitial fraction is si − sv. -/
theorem deriv_diffusivity_ratio_wrt_interstitial_fraction (ff si sv : ℝ) (hff : 0 < ff) (hsi : 0 < si) (hsv : 0 < sv) :
    deriv (fun ff ↦ ff * si + (1 - ff) * sv) ff = si - sv := by
  have hder : HasDerivAt (fun ff ↦ ff * si + (1 - ff) * sv) _ ff :=
    ((hasDerivAt_id' _).mul_const si).fun_add (((hasDerivAt_id' _).const_sub 1).mul_const sv)
  rw [hder.deriv]
  ring

end RetardedDopantDiffusionInSiliconAnd
